import Mathlib

/-!
# Solvent force between two hard solutes and its effect on the N₂ bond

Two identical hard spheres, a distance r apart, sit in a dilute hard-sphere solvent of number density ρ at temperature T. Each excludes solvent centres from a sphere of radius Rx, the mean of the solute and solvent diameters. For r ≤ 2·Rx these exclusion spheres overlap in the volume v(r) = 4π·Rx³/3 − π·Rx²·r + π·r³/12. To first order in ρ, the solvent contributes −z·v(r) to the potential of mean force, where z = ρ·k_B·T. Negative forces are attractive.

N₂ is modelled as two such spheres bound by the Morse potential dd·(exp(−2·aa·t) − 2·exp(−aa·t)), with well depth dd, inverse range aa and displacement t = r − rₑ from the isolated molecule's bond length rₑ. The magnitude of the compressive solvent force at rₑ is s, and b is the bond's force constant, the Morse curvature at rₑ.
-/

open Real

namespace SolventForceBetweenTwoHardSolutes

/-- The expression for the overlap volume of the two exclusion spheres is zero at the separation r = 2·Rx. -/
theorem overlap_volume_vanishes_when_exclusion_spheres_touch (Rx : ℝ) (hRx : 0 < Rx) :
    4 * π * Rx ^ 3 / 3 - π * Rx ^ 2 * (2 * Rx) + π * (2 * Rx) ^ 3 / 12 = 0 := by
  ring

/-- Minus the derivative of the solvent potential −z·v(r) with respect to r, with v the cubic overlap expression, equals −z·π·(Rx² − r²/4). -/
theorem solvent_force_from_overlap_potential (r Rx z : ℝ) (hr : 0 < r) (hRx : 0 < Rx) (hz : 0 < z) :
    -deriv (fun r ↦ (-z) * (4 * π * Rx ^ 3 / 3 - π * Rx ^ 2 * r + π * r ^ 3 / 12)) r = (-z) * π * (Rx ^ 2 - r ^ 2 / 4) := by
  have hder : HasDerivAt (fun r ↦ (-z) * (4 * π * Rx ^ 3 / 3 - π * Rx ^ 2 * r + π * r ^ 3 / 12)) _ r :=
    ((((hasDerivAt_id' _).const_mul (π * Rx ^ 2)).const_sub (4 * π * Rx ^ 3 / 3)).fun_add ((((hasDerivAt_id' _).fun_pow 3).const_mul π).div_const 12)).const_mul (-z)
  rw [hder.deriv]
  ring

/-- For a point on the second exclusion sphere at angle θ from the direction leading from the first solute to the second, the squared distance to the first solute is r² + Rx² + 2·r·Rx·cos θ. This expression equals Rx² when cos θ is replaced by −r/(2·Rx). -/
theorem exclusion_spheres_meet_at_boundary_angle (r Rx : ℝ) (hr : 0 < r) (hRx : 0 < Rx) :
    r ^ 2 + Rx ^ 2 + 2 * r * Rx * ((-r) / (2 * Rx)) = Rx ^ 2 := by
  field_simp
  ring

/-- The derivative of the Morse potential with respect to the displacement t vanishes at t = 0, that is, at r = rₑ. -/
theorem morse_potential_stationary_at_bond_length (aa dd : ℝ) (haa : 0 < aa) (hdd : 0 < dd) :
    deriv (fun t ↦ dd * (exp ((-2) * aa * t) - 2 * exp ((-aa) * t))) 0 = 0 := by
  have hder : HasDerivAt (fun t ↦ dd * (exp ((-2) * aa * t) - 2 * exp ((-aa) * t))) _ 0 :=
    (((hasDerivAt_id' _).const_mul ((-2) * aa)).exp.fun_sub (((hasDerivAt_id' _).const_mul (-aa)).exp.const_mul 2)).const_mul dd
  rw [hder.deriv]
  ring

/-- At the bond displacement Δr = −s/b, the harmonic bond energy b·Δr²/2 plus the linear solvent term s·Δr equals −s²/(2·b). -/
theorem harmonic_energy_change_at_shifted_bond_length (s b : ℝ) (hs : 0 < s) (hb : 0 < b) :
    b * ((-s) / b) ^ 2 / 2 + s * ((-s) / b) = (-s ^ 2) / (2 * b) := by
  field_simp
  ring

end SolventForceBetweenTwoHardSolutes
